import Mathlib

/-!
# Completion temperature of zero-order oxide desorption in a heating ramp

An oxide film of N units per area is heated at a constant ramp rate b and desorbs at the zero-order rate R₀·exp(−A/T), with constant R₀. Here T is the absolute temperature and A = Eₐ/k is the activation energy divided by the Boltzmann constant. With x = A/T, the integral of exp(−A/T′) over T′ from 0 to T equals A·exp(−x)·F(x)/x², where F(x) = ∫₀^∞ exp(−v)/(1 + w)² dv and w = v/x is the scaled integration variable.

For x ≫ 1 and a sufficiently cold start, F is replaced by 1 and the starting temperature drops out. The temperature at which the oxide is gone then obeys the completion formula A/T = ln[R₀T²/(bNA)]. At fixed A and R₀, its slope is dT/d ln(bN) = T²/(A + 2T). In the second theorem, T is this approximate completion temperature.
-/

open Real

namespace CompletionTemperatureOfZeroOrderOxide

/-- For w > 0, the denominator (1 + w)² in the integrand of F, multiplied by 1 − 2w, equals 1 − 3w² − 2w³. -/
theorem desorption_integrand_denominator_product_expansion (w : ℝ) (hw : 0 < w) :
    (1 + w) ^ 2 * (1 - 2 * w) = 1 - 3 * w ^ 2 - 2 * w ^ 3 := by
  ring

/-- For positive A and T, the derivative of the slope T²/(A + 2T) of the completion formula with respect to T, at fixed A, equals 2T(A + T)/(A + 2T)². -/
theorem completion_slope_derivative_wrt_temperature (A T : ℝ) (hA : 0 < A) (hT : 0 < T) :
    deriv (fun T ↦ T ^ 2 / (A + 2 * T)) T = 2 * T * (A + T) / (A + 2 * T) ^ 2 := by
  have hder : HasDerivAt (fun T ↦ T ^ 2 / (A + 2 * T)) _ T :=
    ((hasDerivAt_id' _).fun_pow 2).fun_div (((hasDerivAt_id' _).const_mul 2).const_add A) (by positivity)
  rw [hder.deriv]
  ring

end CompletionTemperatureOfZeroOrderOxide
